import Mathlib

/-!
# Thermal emission of trapped electrons from a nitride layer

Electrons held in traps of a nitride layer escape thermally at constant temperature. All traps are filled at time t = 0, and emitted electrons are not retrapped. A filled trap emits at the rate v·exp(−p/k), where p is the trap's depth below the conduction band edge, k is the thermal energy (Boltzmann constant times temperature) and v is the rate prefactor, which does not depend on depth. The occupancy, the fraction of traps of a given depth still filled at time t, is exp(−v·t·exp(−p/k)).

The scaled depth s = (p − k·ln(v·t))/k measures the distance from the emission front, the depth at which emission rate times time equals 1. In terms of s the occupancy is exp(−exp(−s)). The emission weight exp(−s − exp(−s)) is the decrease of the occupancy per unit of ln t at fixed depth.
-/

open Real

namespace ThermalEmissionOfTrappedElectronsFrom

/-- The time derivative of the occupancy at fixed trap depth is minus the emission rate times the occupancy. -/
theorem occupancy_satisfies_emission_rate_equation (v t p k : ℝ) (hv : 0 < v) (ht : 0 < t) (hp : 0 < p) (hk : 0 < k) :
    deriv (fun t ↦ exp ((-v) * t * exp ((-p) / k))) t = (-v) * exp ((-p) / k) * exp ((-v) * t * exp ((-p) / k)) := by
  have hder : HasDerivAt (fun t ↦ exp ((-v) * t * exp ((-p) / k))) _ t :=
    (((hasDerivAt_id' _).const_mul (-v)).mul_const (exp ((-p) / k))).exp
  rw [hder.deriv]
  ring

/-- The derivative of the occupancy with respect to the scaled depth s is the emission weight exp(−s − exp(−s)). -/
theorem deriv_occupancy_eq_emission_weight (s : ℝ) :
    deriv (fun s ↦ exp (-exp (-s))) s = exp ((-s) - exp (-s)) := by
  have hder : HasDerivAt (fun s ↦ exp (-exp (-s))) _ s :=
    (hasDerivAt_id' _).fun_neg.exp.fun_neg.exp
  rw [hder.deriv]
  simp only [Real.exp_add, Real.exp_sub, Real.exp_neg]
  field_simp

/-- The derivative of the emission weight with respect to the scaled depth s is the weight itself times exp(−s) − 1. -/
theorem deriv_emission_weight (s : ℝ) :
    deriv (fun s ↦ exp ((-s) - exp (-s))) s = (exp (-s) - 1) * exp ((-s) - exp (-s)) := by
  have hder : HasDerivAt (fun s ↦ exp ((-s) - exp (-s))) _ s :=
    ((hasDerivAt_id' _).fun_neg.fun_sub (hasDerivAt_id' _).fun_neg.exp).exp
  rw [hder.deriv]
  ring

end ThermalEmissionOfTrappedElectronsFrom
